import Mathlib

/-!
# Silicide and nitride growth in a titanium film

A flat titanium film on silicon, annealed in nitrogen, turns into TiSi₂ from below and TiN from above. Silicon or nitrogen diffuses quasi-steadily through its product to the metal.

At time t, a product holds titanium of original metal thickness m (ml for silicide with a finite reaction rate). Om is the volume per atom in the metal, r the product volume per titanium atom divided by Om, n the number of foreign atoms per titanium atom, D the diffusivity, and dC the concentration drop across the product.

K is the silicide constant in ml² + 2·b·ml = K·t, and b is D/(r·k), with k the reaction velocity.

fT is the fraction of titanium ending as silicide at constant absolute temperature T, when both products follow square-root laws with Arrhenius constants m²/t. B is the square root of the nitride-to-silicide prefactor ratio, and q the silicide-minus-nitride activation energy divided by Boltzmann's constant.
-/

open Real

namespace SilicideAndNitrideGrowthInA

/-- For a product growing by the square-root law, the flux of foreign atoms consumed by its growth equals the diffusion flux through its thickness r·m. -/
theorem square_root_growth_satisfies_flux_balance (t D dC Om n r m : ℝ) (ht : 0 < t) (hD : 0 < D) (hdC : 0 < dC) (hOm : 0 < Om)
    (hn : 0 < n) (hr : 0 < r) (em : m = √(2 * D * dC * Om * t / (n * r))) :
    deriv (fun t ↦ √(2 * D * dC * Om * t / (n * r))) t * n / Om = D * dC / (r * m) := by
  subst em
  have hder : HasDerivAt (fun t ↦ √(2 * D * dC * Om * t / (n * r))) _ t :=
    (((hasDerivAt_id' _).const_mul (2 * D * dC * Om)).div_const (n * r)).sqrt (by positivity)
  rw [hder.deriv]
  field_simp

/-- The derivative of the final silicide fraction with respect to the anneal temperature T is fT·(1 − fT)·q/(2·T²). -/
theorem silicide_fraction_temperature_derivative (B T q fT : ℝ) (hB : 0 < B) (hT : 0 < T) (efT : fT = 1 / (1 + B * exp (q / (2 * T)))) :
    deriv (fun T ↦ 1 / (1 + B * exp (q / (2 * T)))) T = fT * (1 - fT) * q / (2 * T ^ 2) := by
  subst efT
  have hder : HasDerivAt (fun T ↦ 1 / (1 + B * exp (q / (2 * T)))) _ T :=
    (hasDerivAt_const _ 1).fun_div ((((hasDerivAt_const _ q).fun_div ((hasDerivAt_id' _).const_mul 2) (by positivity)).exp.const_mul B).const_add 1) (by positivity)
  rw [hder.deriv]
  field_simp
  ring

/-- For the silicide growth law ml = √(b² + K·t) − b, the time derivative of the consumed metal thickness is K/(2·(ml + b)). -/
theorem silicide_growth_rate_with_finite_reaction_rate (t b K ml : ℝ) (ht : 0 < t) (hb : 0 < b) (hK : 0 < K) (hne : 2 * (ml + b) ≠ 0)
    (eml : ml = √(b ^ 2 + K * t) - b) :
    deriv (fun t ↦ √(b ^ 2 + K * t) - b) t = K / (2 * (ml + b)) := by
  subst eml
  have hder : HasDerivAt (fun t ↦ √(b ^ 2 + K * t) - b) _ t :=
    ((((hasDerivAt_id' _).const_mul K).const_add (b ^ 2)).sqrt (by positivity)).sub_const b
  rw [hder.deriv]
  ring

end SilicideAndNitrideGrowthInA
